import Mathlib

/-!
# Self-limiting HF fluorination of Al₂O₃: coverage kinetics and the damping of flux variations

An Al₂O₃ film is etched in cycles of HF fluorination and removal. Fluorination is assumed to follow first-order kinetics at constant HF flux, dθ/dt = k(1 − θ) with θ(0) = 0, where θ is the fluorinated fraction of the available sites and t is the time of HF exposure. Here k is the effective rate constant: the rate coefficient multiplied by the HF flux. The scaled dose is x = kt.

The removal step is assumed to take away all the fluorinated material and nothing else, so the etch per cycle is proportional to 1 − exp(−x). A small relative change of dose then changes the etch by that relative amount times the damping factor D(x) = x/(exp(x) − 1). In the theorems, log is the natural logarithm.
-/

open Real

namespace SelfLimitingHfFluorinationOfAl

/-- For positive k and t, the fluorinated fraction θ(t) = 1 − exp(−kt) satisfies the rate equation dθ/dt = k(1 − θ). -/
theorem fluorinated_fraction_satisfies_first_order_kinetics (k t : ℝ) (hk : 0 < k) (ht : 0 < t) :
    deriv (fun t ↦ 1 - exp ((-k) * t)) t = k * (1 - (1 - exp ((-k) * t))) := by
  have hder : HasDerivAt (fun t ↦ 1 - exp ((-k) * t)) _ t :=
    ((hasDerivAt_id' _).const_mul (-k)).exp.const_sub 1
  rw [hder.deriv]
  ring

/-- For a positive scaled dose x, the derivative with respect to x of the logarithm of the damping factor D(x) = x/(exp(x) − 1) equals 1/x − 1/(1 − exp(−x)). -/
theorem log_derivative_of_damping_factor (x : ℝ) (hx : 0 < x) (hne : exp x - 1 ≠ 0) (hne1 : 1 - exp (-x) ≠ 0) :
    deriv (fun x ↦ log (x / (exp x - 1))) x = 1 / x - 1 / (1 - exp (-x)) := by
  have hder : HasDerivAt (fun x ↦ log (x / (exp x - 1))) _ x :=
    ((hasDerivAt_id' _).fun_div ((hasDerivAt_id' _).exp.sub_const 1) hne).log (by positivity)
  rw [hder.deriv]
  simp only [Real.exp_add, Real.exp_sub, Real.exp_neg]
  field_simp

end SelfLimitingHfFluorinationOfAl
